import Mathlib

/-!
# Regeneration of a DRAM sense-amplifier latch with a Gaussian input

A DRAM sense amplifier is a latch of two cross-coupled inverters, taken as linear, each with transconductance gm and output conductance go < gm. Its nodes have capacitance Cn to ground and voltages u1, u2, measured from the balance point of a matched latch. Constant currents i1, i2 flowing into the nodes represent mismatch. The net current into node 1 is −gm·u2 − go·u1 + i1, and likewise for node 2. The mismatched latch balances when u1 − u2 equals the offset voltage v_os = −(i1 − i2)/(gm − go). The variable tt is the time since regeneration began, and Xr is the effective input, the initial value of u1 − u2 − v_os. Because of sampled noise and offset, Xr is Gaussian, with mean Vm (the cell's signal) and standard deviation sg; its density is proportional to exp(−(Xr − Vm)²/(2·sg²)).
-/

open Real

namespace RegenerationOfADramSenseAmplifier

/-- The net current into node 1 minus the net current into node 2 equals (gm − go) times u1 − u2 + (i1 − i2)/(gm − go), the voltage difference measured from the offset voltage. -/
theorem node_current_difference_proportional_to_distance_from_offset (gm go u1 u2 i1 i2 : ℝ) (hgm : 0 < gm) (hgo : 0 < go) (hne : gm - go ≠ 0) :
    (-gm) * u2 - go * u1 + i1 - ((-gm) * u1 - go * u2 + i2) = (gm - go) * (u1 - u2 + (i1 - i2) / (gm - go)) := by
  field_simp
  ring

/-- For tt > 0, the voltage difference from the offset x = Xr·exp(tt·(gm − go)/Cn) satisfies the regeneration equation Cn·dx/dtt = (gm − go)·x. -/
theorem exponential_solves_regeneration_equation (gm go Cn tt Xr : ℝ) (hgm : 0 < gm) (hgo : 0 < go) (hCn : 0 < Cn) (htt : 0 < tt) :
    Cn * deriv (fun tt ↦ Xr * exp (tt * (gm - go) / Cn)) tt = (gm - go) * Xr * exp (tt * (gm - go) / Cn) := by
  have hder : HasDerivAt (fun tt ↦ Xr * exp (tt * (gm - go) / Cn)) _ tt :=
    (((hasDerivAt_id' _).mul_const (gm - go)).div_const Cn).exp.const_mul Xr
  rw [hder.deriv]
  field_simp

/-- The exponent −(Xr − Vm)²/(2·sg²) of the effective input's Gaussian density has derivative Vm/sg² with respect to Xr at the balance point Xr = 0. -/
theorem gaussian_exponent_slope_at_balance_point (sg Vm : ℝ) (hsg : 0 < sg) (hVm : 0 < Vm) :
    deriv (fun Xr ↦ (-(Xr - Vm) ^ 2) / (2 * sg ^ 2)) 0 = Vm / sg ^ 2 := by
  have hder : HasDerivAt (fun Xr ↦ (-(Xr - Vm) ^ 2) / (2 * sg ^ 2)) _ 0 :=
    (((hasDerivAt_id' _).sub_const Vm).fun_pow 2).fun_neg.div_const (2 * sg ^ 2)
  rw [hder.deriv]
  ring

end RegenerationOfADramSenseAmplifier
